import Mathlib

/-!
# Two-scale-factor universality: identities for the free energy and heat capacity near a critical point

A system with short-range forces lies just above its critical temperature, at zero ordering field and reduced temperature t.

First, renormalisation is assumed to follow a common trajectory with coordinate uu and scaling exponent y. In d dimensions, the free energy P per cutoff volume, in units of kT, obeys d·P − y·uu·∂P/∂uu = g(uu). Here b2 is the coefficient of uu² in the analytic source g, and P2 is the corresponding part of P.

Second, critical correlations are assumed universal and homogeneous. Here dd is the spatial dimension and x the scaling dimension of the energy density, whose amplitude is N. For 2x < dd, the heat capacity C scales as N²(Nt)^((2x−dd)/(dd−x)) and the correlation length ξ as (Nt)^(−1/(dd−x)).

Third, in Onsager's square-lattice Ising free energy, x instead means sinh(2J/kT), with coupling J, and q and r are dimensionless wave-vector components.
-/

open Real

namespace TwoScaleFactorUniversalityIdentitiesFor

/-- For positive uu, y and b2, the function P2 = −(b2/y)·uu²·ln uu solves the free-energy flow equation with d = 2y and source b2·uu². -/
theorem log_term_solves_flow_equation_with_quadratic_source (uu y b2 P2 : ℝ) (huu : 0 < uu) (hy : 0 < y) (hb2 : 0 < b2)
    (eP2 : P2 = (-(b2 / y)) * uu ^ 2 * log uu) :
    2 * y * P2 - y * uu * deriv (fun uu ↦ (-(b2 / y)) * uu ^ 2 * log uu) uu = b2 * uu ^ 2 := by
  subst eP2
  have hder : HasDerivAt (fun uu ↦ (-(b2 / y)) * uu ^ 2 * log uu) _ uu :=
    (((hasDerivAt_id' _).fun_pow 2).const_mul (-(b2 / y))).fun_mul ((hasDerivAt_id' _).log (by positivity))
  rw [hder.deriv]
  field_simp
  ring

/-- The exponents of Nt in the product t²·C·ξ^dd, namely 2, (2x − dd)/(dd − x) and −dd/(dd − x), add up to zero. -/
theorem exponents_cancel_in_heat_capacity_correlation_volume_product (dd x : ℝ) (hdd : 0 < dd) (hx : 0 < x) (hne : dd - x ≠ 0) :
    2 + (2 * x - dd) / (dd - x) - dd / (dd - x) = 0 := by
  field_simp
  ring

/-- For positive x, q and r, the argument (1 − x)² + x(2 − cos q − cos r) of the logarithm in Onsager's free energy equals x(x + 1/x − cos q − cos r). -/
theorem onsager_log_argument_factorisation (x r q : ℝ) (hx : 0 < x) (hr : 0 < r) (hq : 0 < q) :
    (1 - x) ^ 2 + x * (2 - cos q - cos r) = x * (x + 1 / x - cos q - cos r) := by
  field_simp
  ring

end TwoScaleFactorUniversalityIdentitiesFor
